import Mathlib

/-!
# Ultrasonic softening of a von Mises metal: two algebraic steps

A rigid, perfectly plastic von Mises metal with constant yield stress Yv flows continuously under a uniform axial compressive stress σ and an imposed shear stress τ = τ₀ sin x, where x = ωt is the phase. The modulus is kk = √3 τ₀/Yv, below 1 in this model, so τ = kk·Yv·sin x/√3. The yield condition σ² + 3τ² = Yv² gives σ = Yv√(1 − kk² sin² x), with minimum Yv√(1 − kk²). By the associated flow rule, the ratio of engineering shear rate to axial compression rate is 3τ/σ.

The cycle-averaged stress is (2Yv/π)E(kk²), where E is the complete elliptic integral of the second kind as a function of the parameter. Mistakenly using E(kk) gives a wrong mean, bounded above by Yv(1 − kk/4). These relations are taken as given.
-/

open Real

namespace UltrasonicSofteningOfAVonMises

/-- For kk > 0, (1 − kk/4)² − (1 − kk²) equals 17kk²/16 − kk/2. The left side is the squared upper bound on the wrong mean minus the squared minimum axial stress, both in units of Yv². -/
theorem sq_wrong_mean_bound_sub_sq_min_stress (kk : ℝ) (hkk : 0 < kk) :
    (1 - kk / 4) ^ 2 - (1 - kk ^ 2) = 17 * kk ^ 2 / 16 - kk / 2 := by
  ring

/-- For positive x, kk and Yv and nonzero axial stress, the ratio 3τ/σ equals √3·kk·sin x/√(1 − kk² sin² x). -/
theorem three_shear_over_axial_stress_eq (x kk Yv : ℝ) (hx : 0 < x) (hkk : 0 < kk) (hYv : 0 < Yv)
    (hne : Yv * √(1 - kk ^ 2 * (sin x) ^ 2) ≠ 0) (hne1 : √(1 - kk ^ 2 * (sin x) ^ 2) ≠ 0) :
    3 * (kk * Yv * sin x / √3) / (Yv * √(1 - kk ^ 2 * (sin x) ^ 2)) = √3 * kk * sin x / √(1 - kk ^ 2 * (sin x) ^ 2) := by
  field_simp
  rw [Real.sq_sqrt (by positivity)]
  ring

end UltrasonicSofteningOfAVonMises
